import Mathlib

/-!
# Charge and spin parts of the free energy in a two-band density-wave model

A two-band crystal is tested for small charge or spin density waves with ordering vector Q, coupled to one phonon mode. In the Hartree–Fock approximation, a trial state gives an upper bound on the grand potential. The quadratic change of this bound per cell, here called the free-energy change, is taken as given.

x1 and x2 are the interband density amplitudes at Q per cell for spin up and spin down; x1 + x2 is the charge amplitude and x1 − x2 the spin amplitude. u is the dimensionless lattice displacement, w the phonon energy ħω, and g the electron–phonon coupling. Us is the direct interaction, Vs the screened exchange interaction, and ch the static interband susceptibility per spin.
-/

open Real

namespace ChargeAndSpinPartsOfThe

/-- For fixed density amplitudes, the derivative of the free-energy change with respect to the lattice displacement u is zero at u = −2g(x1 + x2)/w. -/
theorem free_energy_stationary_in_lattice_displacement (w g Us Vs ch x1 x2 : ℝ) (hw : 0 < w) (hg : 0 < g) (hUs : 0 < Us) (hVs : 0 < Vs)
    (hch : 0 < ch) :
    deriv (fun u ↦ (x1 ^ 2 + x2 ^ 2) / (2 * ch) + Us * (x1 + x2) ^ 2 / 2 - Vs * (x1 ^ 2 + x2 ^ 2) / 2 + w * u ^ 2 / 4 + g * u * (x1 + x2)) ((-2) * g * (x1 + x2) / w) = 0 := by
  have hder : HasDerivAt (fun u ↦ (x1 ^ 2 + x2 ^ 2) / (2 * ch) + Us * (x1 + x2) ^ 2 / 2 - Vs * (x1 ^ 2 + x2 ^ 2) / 2 + w * u ^ 2 / 4 + g * u * (x1 + x2)) _ ((-2) * g * (x1 + x2) / w) :=
    (((((hasDerivAt_id' _).fun_pow 2).const_mul w).div_const 4).const_add ((x1 ^ 2 + x2 ^ 2) / (2 * ch) + Us * (x1 + x2) ^ 2 / 2 - Vs * (x1 ^ 2 + x2 ^ 2) / 2)).fun_add (((hasDerivAt_id' _).const_mul g).mul_const (x1 + x2))
  rw [hder.deriv]
  grind

/-- At the lattice displacement u = −2g(x1 + x2)/w, the free-energy change is the sum of a charge term and a spin term. The squared charge amplitude has the coefficient (1/ch + 2Us − Vs − 4g²/w)/4, and the squared spin amplitude has (1/ch − Vs)/4. -/
theorem free_energy_splits_into_charge_and_spin_parts (w g Us Vs ch x1 x2 : ℝ) (hw : 0 < w) (hg : 0 < g) (hUs : 0 < Us) (hVs : 0 < Vs)
    (hch : 0 < ch) :
    (x1 ^ 2 + x2 ^ 2) / (2 * ch) + Us * (x1 + x2) ^ 2 / 2 - Vs * (x1 ^ 2 + x2 ^ 2) / 2 + w * ((-2) * g * (x1 + x2) / w) ^ 2 / 4 + g * ((-2) * g * (x1 + x2) / w) * (x1 + x2) = (x1 + x2) ^ 2 / 4 * (1 / ch + 2 * Us - Vs - 4 * g ^ 2 / w) + (x1 - x2) ^ 2 / 4 * (1 / ch - Vs) := by
  field_simp
  ring

end ChargeAndSpinPartsOfThe
